import Mathlib

/-!
# Suppressor diffusion and critical depth in a passive cylindrical via

A suppressor enters a cylindrical via of radius R and depth L at its mouth and moves by steady diffusion alone, with constant diffusion coefficient D. Wall and floor are taken to be passive throughout and consume it at the same constant molar flux s, per unit area and time. C0 is the concentration averaged over the mouth, z the depth below the mouth and r the distance from the axis.

A surface stays passive only where the cross-section average of the concentration is at least a threshold Cc, with Cc < C0. Lam is the supply length D·(C0 − Cc)/s. Ls is the critical depth, the via depth beyond which no fully passive steady state exists.
-/

open Real

namespace SuppressorDiffusionAndCriticalDepthIn

/-- For the cross-section-averaged concentration profile of the fully passive via, the downward diffusive flux at the floor equals the uptake flux s. -/
theorem floor_flux_eq_uptake_flux (L R s D C0 : ℝ) (hL : 0 < L) (hR : 0 < R) (hs : 0 < s) (hD : 0 < D) (hC0 : 0 < C0) :
    (-D) * deriv (fun z ↦ C0 - s / D * ((2 * L * z - z ^ 2) / R + z)) L = s := by
  have hder : HasDerivAt (fun z ↦ C0 - s / D * ((2 * L * z - z ^ 2) / R + z)) _ L :=
    ((((((hasDerivAt_id' _).const_mul (2 * L)).fun_sub ((hasDerivAt_id' _).fun_pow 2)).div_const R).fun_add (hasDerivAt_id' _)).const_mul (s / D)).const_sub C0
  rw [hder.deriv]
  field_simp
  ring

/-- For the same averaged profile, the total rate at which suppressor diffuses in through the mouth equals the uptake rate of the floor plus that of the wall. -/
theorem mouth_inflow_eq_floor_plus_wall_uptake (L R s D C0 : ℝ) (hL : 0 < L) (hR : 0 < R) (hs : 0 < s) (hD : 0 < D) (hC0 : 0 < C0) :
    (-D) * π * R ^ 2 * deriv (fun z ↦ C0 - s / D * ((2 * L * z - z ^ 2) / R + z)) 0 = π * R ^ 2 * s + 2 * π * R * L * s := by
  have hder : HasDerivAt (fun z ↦ C0 - s / D * ((2 * L * z - z ^ 2) / R + z)) _ 0 :=
    ((((((hasDerivAt_id' _).const_mul (2 * L)).fun_sub ((hasDerivAt_id' _).fun_pow 2)).div_const R).fun_add (hasDerivAt_id' _)).const_mul (s / D)).const_sub C0
  rw [hder.deriv]
  field_simp
  ring

/-- The elasticity of the critical depth with respect to the supply length, d ln Ls / d ln Lam at fixed radius R, is (Ls + R)/(2·Ls + R). -/
theorem critical_depth_elasticity_supply_length (R Lam Ls : ℝ) (hR : 0 < R) (hLam : 0 < Lam) (hne : Ls ≠ 0) (hne1 : 2 * Ls + R ≠ 0)
    (eLs : Ls = R / 2 * (√(1 + 4 * Lam / R) - 1)) :
    deriv (fun Lam ↦ R / 2 * (√(1 + 4 * Lam / R) - 1)) Lam * Lam / Ls = (Ls + R) / (2 * Ls + R) := by
  subst eLs
  have hder : HasDerivAt (fun Lam ↦ R / 2 * (√(1 + 4 * Lam / R) - 1)) _ Lam :=
    ((((((hasDerivAt_id' _).const_mul 4).div_const R).const_add 1).sqrt (by positivity)).sub_const 1).const_mul (R / 2)
  rw [hder.deriv]
  grind

/-- The elasticity of the critical depth with respect to the via radius, d ln Ls / d ln R at fixed supply length Lam, is Ls/(2·Ls + R). -/
theorem critical_depth_elasticity_radius (R Lam Ls : ℝ) (hR : 0 < R) (hLam : 0 < Lam) (hne : Ls ≠ 0) (hne1 : 2 * Ls + R ≠ 0)
    (eLs : Ls = R / 2 * (√(1 + 4 * Lam / R) - 1)) :
    deriv (fun R ↦ R / 2 * (√(1 + 4 * Lam / R) - 1)) R * R / Ls = Ls / (2 * Ls + R) := by
  subst eLs
  have hder : HasDerivAt (fun R ↦ R / 2 * (√(1 + 4 * Lam / R) - 1)) _ R :=
    ((hasDerivAt_id' _).div_const 2).fun_mul (((((hasDerivAt_const _ (4 * Lam)).fun_div (hasDerivAt_id' _) (by positivity)).const_add 1).sqrt (by positivity)).sub_const 1)
  rw [hder.deriv]
  grind

/-- When the radial term s·(R² − 2r²)/(4RD) is added to the averaged profile, the outward diffusive flux at the wall r = R equals the uptake flux s. -/
theorem radial_wall_flux_eq_uptake_flux (z L R s D C0 : ℝ) (hz : 0 < z) (hL : 0 < L) (hR : 0 < R) (hs : 0 < s) (hD : 0 < D)
    (hC0 : 0 < C0) :
    (-D) * deriv (fun r ↦ C0 - s / D * ((2 * L * z - z ^ 2) / R + z) + s * (R ^ 2 - 2 * r ^ 2) / (4 * R * D)) R = s := by
  have hder : HasDerivAt (fun r ↦ C0 - s / D * ((2 * L * z - z ^ 2) / R + z) + s * (R ^ 2 - 2 * r ^ 2) / (4 * R * D)) _ R :=
    ((((((hasDerivAt_id' _).fun_pow 2).const_mul 2).const_sub (R ^ 2)).const_mul s).div_const (4 * R * D)).const_add (C0 - s / D * ((2 * L * z - z ^ 2) / R + z))
  rw [hder.deriv]
  field_simp
  ring

end SuppressorDiffusionAndCriticalDepthIn
